import Mathlib

/-!
# Error coefficients for the runaway current and healing length of a fuse link

A fuse link with cooled ends, side losses and resistivity rising linearly with temperature runs away at a critical current. Two relations are premises. First, below runaway the final settling time τ at squared current u obeys 1/τ = bx(Ux − u), where Ux is the squared critical current and −bx the slope. Settling times t1, t2 at the lower and higher squared currents ulo, uhi determine Ux and bx. Second, for length L, Ux is proportional to (π/L)² + 1/hsq, where hsq = h² and h is the healing length for side loss. Two links differing only in length, with squared critical currents W1, W2 and y1 = (π/L₁)², y2 = (π/L₂)², determine hsq. In healing_length_error_factor_minus_half alone, y1 and y2 mean (πh/L₁)² and (πh/L₂)². The relative sensitivity of f to x is (x/f)∂f/∂x.
-/

open Real

namespace ErrorCoefficientsForTheRunawayCurrent

/-- For the squared critical current extrapolated from two readings, (t2·uhi − t1·ulo)/(t2 − t1), t1 times its derivative with respect to t1 equals t1·t2·(uhi − ulo)/(t2 − t1)². -/
theorem threshold_derivative_in_low_current_time (t1 t2 ulo uhi : ℝ) (ht1 : 0 < t1) (ht2 : 0 < t2) (hulo : 0 < ulo) (huhi : 0 < uhi)
    (hne : t2 - t1 ≠ 0) (hne1 : (t2 - t1) ^ 2 ≠ 0) :
    t1 * deriv (fun t1 ↦ (t2 * uhi - t1 * ulo) / (t2 - t1)) t1 = t1 * t2 * (uhi - ulo) / (t2 - t1) ^ 2 := by
  have hder : HasDerivAt (fun t1 ↦ (t2 * uhi - t1 * ulo) / (t2 - t1)) _ t1 :=
    (((hasDerivAt_id' _).mul_const ulo).const_sub (t2 * uhi)).fun_div ((hasDerivAt_id' _).const_sub t2) hne
  rw [hder.deriv]
  ring

/-- The relative sensitivity of the extrapolated squared critical current Ux to the settling time t1 at the lower current is G = (1 − s)(1 − s′)/(s′ − s), where s = ulo/Ux and s′ = uhi/Ux. -/
theorem threshold_sensitivity_to_low_current_time (t1 t2 ulo uhi Ux : ℝ) (ht1 : 0 < t1) (ht2 : 0 < t2) (hulo : 0 < ulo) (huhi : 0 < uhi)
    (hne : t2 - t1 ≠ 0) (hne1 : Ux ≠ 0) (hne2 : uhi / Ux - ulo / Ux ≠ 0)
    (eUx : Ux = (t2 * uhi - t1 * ulo) / (t2 - t1)) :
    t1 * deriv (fun t1 ↦ (t2 * uhi - t1 * ulo) / (t2 - t1)) t1 / Ux = (1 - ulo / Ux) * (1 - uhi / Ux) / (uhi / Ux - ulo / Ux) := by
  subst eUx
  have hder : HasDerivAt (fun t1 ↦ (t2 * uhi - t1 * ulo) / (t2 - t1)) _ t1 :=
    (((hasDerivAt_id' _).mul_const ulo).const_sub (t2 * uhi)).fun_div ((hasDerivAt_id' _).const_sub t2) hne
  rw [hder.deriv]
  grind

/-- The relative sensitivity of the extrapolated squared critical current Ux to the settling time t2 at the higher current is −G = −(1 − s)(1 − s′)/(s′ − s), where s = ulo/Ux and s′ = uhi/Ux. -/
theorem threshold_sensitivity_to_high_current_time (t1 t2 ulo uhi Ux : ℝ) (ht1 : 0 < t1) (ht2 : 0 < t2) (hulo : 0 < ulo) (huhi : 0 < uhi)
    (hne : t2 - t1 ≠ 0) (hne1 : Ux ≠ 0) (hne2 : uhi / Ux - ulo / Ux ≠ 0)
    (eUx : Ux = (t2 * uhi - t1 * ulo) / (t2 - t1)) :
    t2 * deriv (fun t2 ↦ (t2 * uhi - t1 * ulo) / (t2 - t1)) t2 / Ux = (-(1 - ulo / Ux)) * (1 - uhi / Ux) / (uhi / Ux - ulo / Ux) := by
  subst eUx
  have hder : HasDerivAt (fun t2 ↦ (t2 * uhi - t1 * ulo) / (t2 - t1)) _ t2 :=
    (((hasDerivAt_id' _).mul_const uhi).sub_const (t1 * ulo)).fun_div ((hasDerivAt_id' _).sub_const t1) hne
  rw [hder.deriv]
  grind

/-- For hsq = (W1 − W2)/(W2·y1 − W1·y2), half the relative sensitivity of hsq to W1, which is that of the healing length itself, equals M = (1 + z₁)(1 + z₂)/[2(z₁ − z₂)], where z₁ = y1·hsq and z₂ = y2·hsq. -/
theorem healing_length_sensitivity_to_first_threshold (W1 W2 y1 y2 hsq : ℝ) (hW1 : 0 < W1) (hW2 : 0 < W2) (hy1 : 0 < y1) (hy2 : 0 < y2)
    (hne : W2 * y1 - W1 * y2 ≠ 0) (hne1 : 2 * hsq ≠ 0) (hne2 : 2 * (y1 * hsq - y2 * hsq) ≠ 0)
    (ehsq : hsq = (W1 - W2) / (W2 * y1 - W1 * y2)) :
    W1 * deriv (fun W1 ↦ (W1 - W2) / (W2 * y1 - W1 * y2)) W1 / (2 * hsq) = (1 + y1 * hsq) * (1 + y2 * hsq) / (2 * (y1 * hsq - y2 * hsq)) := by
  subst ehsq
  have hder : HasDerivAt (fun W1 ↦ (W1 - W2) / (W2 * y1 - W1 * y2)) _ W1 :=
    ((hasDerivAt_id' _).sub_const W2).fun_div (((hasDerivAt_id' _).mul_const y2).const_sub (W2 * y1)) hne
  rw [hder.deriv]
  grind

/-- For hsq = (W1 − W2)/(W2·y1 − W1·y2), half the relative sensitivity of hsq to W2, which is that of the healing length itself, equals −M = −(1 + z₁)(1 + z₂)/[2(z₁ − z₂)], where z₁ = y1·hsq and z₂ = y2·hsq. -/
theorem healing_length_sensitivity_to_second_threshold (W1 W2 y1 y2 hsq : ℝ) (hW1 : 0 < W1) (hW2 : 0 < W2) (hy1 : 0 < y1) (hy2 : 0 < y2)
    (hne : W2 * y1 - W1 * y2 ≠ 0) (hne1 : 2 * hsq ≠ 0) (hne2 : 2 * (y1 * hsq - y2 * hsq) ≠ 0)
    (ehsq : hsq = (W1 - W2) / (W2 * y1 - W1 * y2)) :
    W2 * deriv (fun W2 ↦ (W1 - W2) / (W2 * y1 - W1 * y2)) W2 / (2 * hsq) = (-(1 + y1 * hsq)) * (1 + y2 * hsq) / (2 * (y1 * hsq - y2 * hsq)) := by
  subst ehsq
  have hder : HasDerivAt (fun W2 ↦ (W1 - W2) / (W2 * y1 - W1 * y2)) _ W2 :=
    ((hasDerivAt_id' _).const_sub W1).fun_div (((hasDerivAt_id' _).mul_const y1).sub_const (W1 * y2)) hne
  rw [hder.deriv]
  grind

/-- With y1 and y2 here standing for the distinct values z₁ = (πh/L₁)² and z₂ = (πh/L₂)², the error factor M of the healing length satisfies M − 1/2 = (1 + 2z₂ + z₁z₂)/[2(z₁ − z₂)]. -/
theorem healing_length_error_factor_minus_half (y1 y2 : ℝ) (hy1 : 0 < y1) (hy2 : 0 < y2) (hne : 2 * (y1 - y2) ≠ 0) :
    (1 + y1) * (1 + y2) / (2 * (y1 - y2)) - 1 / 2 = (1 + 2 * y2 + y1 * y2) / (2 * (y1 - y2)) := by
  grind

/-- The coefficient bx = (1/t1 − 1/t2)/(uhi − ulo), the fall in settling rate per unit squared current, has relative sensitivity −t2/(t2 − t1) to the settling time t1 at the lower current. -/
theorem rate_slope_sensitivity_to_low_current_time (t1 t2 ulo uhi bx : ℝ) (ht1 : 0 < t1) (ht2 : 0 < t2) (hulo : 0 < ulo) (huhi : 0 < uhi)
    (hne : uhi - ulo ≠ 0) (hne1 : bx ≠ 0) (hne2 : t2 - t1 ≠ 0)
    (ebx : bx = (1 / t1 - 1 / t2) / (uhi - ulo)) :
    t1 * deriv (fun t1 ↦ (1 / t1 - 1 / t2) / (uhi - ulo)) t1 / bx = (-t2) / (t2 - t1) := by
  subst ebx
  have hder : HasDerivAt (fun t1 ↦ (1 / t1 - 1 / t2) / (uhi - ulo)) _ t1 :=
    (((hasDerivAt_const _ 1).fun_div (hasDerivAt_id' _) (by positivity)).sub_const (1 / t2)).div_const (uhi - ulo)
  rw [hder.deriv]
  field_simp
  ring

/-- The coefficient bx = (1/t1 − 1/t2)/(uhi − ulo) has relative sensitivity t1/(t2 − t1) to the settling time t2 at the higher current. -/
theorem rate_slope_sensitivity_to_high_current_time (t1 t2 ulo uhi bx : ℝ) (ht1 : 0 < t1) (ht2 : 0 < t2) (hulo : 0 < ulo) (huhi : 0 < uhi)
    (hne : uhi - ulo ≠ 0) (hne1 : bx ≠ 0) (hne2 : t2 - t1 ≠ 0)
    (ebx : bx = (1 / t1 - 1 / t2) / (uhi - ulo)) :
    t2 * deriv (fun t2 ↦ (1 / t1 - 1 / t2) / (uhi - ulo)) t2 / bx = t1 / (t2 - t1) := by
  subst ebx
  have hder : HasDerivAt (fun t2 ↦ (1 / t1 - 1 / t2) / (uhi - ulo)) _ t2 :=
    (((hasDerivAt_const _ 1).fun_div (hasDerivAt_id' _) (by positivity)).const_sub (1 / t1)).div_const (uhi - ulo)
  rw [hder.deriv]
  field_simp
  ring

end ErrorCoefficientsForTheRunawayCurrent
